import Mathlib

/-!
# Dissipative escape from a cubic well: barrier, bath oscillators and exponents

A coordinate q of mass M, coupled to an Ohmic oscillator bath, escapes at rate ∝ e^(−B) from the well V(q) = (Mω₀²q²/2)(1−2q/(3q_b)). In the barrier theorem, m, w, y are M, ω₀ and the barrier position q_b.

In the bath theorems, m and w are one oscillator's mass and frequency, x its Fourier component (taken real) at Matsubara frequency nu, and y = c·qₙ/(m·w²), with coupling c and q's component qₙ.

For strong friction, th is temperature over crossover temperature. In units of the zero-temperature B, the bounce exponent 1−th²/3 (for th<1) and Arrhenius exponent 2/(3·th) are taken as given.

For a Josephson junction biased at 1−ee times its critical current, the potential over the Josephson energy is truncated to ee·s−s³/6, where s = phase−π/2; here y is the displacement from the minimum s = −√(2·ee).
-/

open Real

namespace DissipativeEscapeFromACubicWell

/-- At the barrier position q = q_b, the cubic potential has the value Mω₀²q_b²/6. -/
theorem cubic_well_barrier_height (y w m : ℝ) (hy : 0 < y) (hw : 0 < w) (hm : 0 < m) :
    m * w ^ 2 * y ^ 2 / 2 * (1 - 2 * y / (3 * y)) = m * w ^ 2 * y ^ 2 / 6 := by
  field_simp
  ring

/-- At x = w²y/(nu² + w²), the x-derivatives of a bath mode's kinetic term m·nu²x²/2 and potential term m·w²(x − y)²/2 are equal and opposite, so their sum is stationary there. -/
theorem bath_mode_action_stationary (y w nu m : ℝ) (hy : 0 < y) (hw : 0 < w) (hnu : 0 < nu) (hm : 0 < m) :
    deriv (fun x ↦ m * nu ^ 2 * x ^ 2 / 2) (w ^ 2 * y / (nu ^ 2 + w ^ 2)) = -deriv (fun x ↦ m * w ^ 2 * (x - y) ^ 2 / 2) (w ^ 2 * y / (nu ^ 2 + w ^ 2)) := by
  have hder1 : HasDerivAt (fun x ↦ m * nu ^ 2 * x ^ 2 / 2) _ (w ^ 2 * y / (nu ^ 2 + w ^ 2)) :=
    (((hasDerivAt_id' _).fun_pow 2).const_mul (m * nu ^ 2)).div_const 2
  have hder2 : HasDerivAt (fun x ↦ m * w ^ 2 * (x - y) ^ 2 / 2) _ (w ^ 2 * y / (nu ^ 2 + w ^ 2)) :=
    ((((hasDerivAt_id' _).sub_const y).fun_pow 2).const_mul (m * w ^ 2)).div_const 2
  rw [hder1.deriv, hder2.deriv]
  field_simp
  ring

/-- At x = w²y/(nu² + w²), the kinetic and potential terms of a bath mode add up to m·w²·nu²·y²/(2(nu² + w²)). -/
theorem bath_mode_action_at_stationary_point (y w nu m : ℝ) (hy : 0 < y) (hw : 0 < w) (hnu : 0 < nu) (hm : 0 < m) :
    m * (nu ^ 2 * (w ^ 2 * y / (nu ^ 2 + w ^ 2)) ^ 2 + w ^ 2 * (w ^ 2 * y / (nu ^ 2 + w ^ 2) - y) ^ 2) / 2 = m * w ^ 2 * nu ^ 2 * y ^ 2 / (2 * (nu ^ 2 + w ^ 2)) := by
  field_simp
  ring

/-- In units of the zero-temperature exponent, the Arrhenius exponent 2/(3·th) minus the strong-damping bounce exponent 1 − th²/3 equals (1 − th)²(2 + th)/(3·th). -/
theorem arrhenius_minus_strong_damping_bounce_exponent (th : ℝ) (hth : 0 < th) :
    2 / (3 * th) - (1 - th ^ 2 / 3) = (1 - th) ^ 2 * (2 + th) / (3 * th) := by
  field_simp
  ring

/-- At a displacement y > 0 from its local minimum, the truncated junction potential, less its value at that minimum, has the form of the cubic well. The curvature Mω₀² is √(2·ee) in units of the Josephson energy, and the barrier position is q_b = 2√(2·ee). -/
theorem truncated_josephson_potential_is_cubic_well (y ee : ℝ) (hy : 0 < y) (hee : 0 < ee) :
    ee * (y - √(2 * ee)) - (y - √(2 * ee)) ^ 3 / 6 - (ee * (-√(2 * ee)) - (-√(2 * ee)) ^ 3 / 6) = √(2 * ee) * y ^ 2 / 2 * (1 - 2 * y / (3 * 2 * √(2 * ee))) := by
  grind

end DissipativeEscapeFromACubicWell
